import Mathlib

/-!
# Barrier lowering by delocalisation error in a two-state hole transfer model

One hole is shared between equivalent sites A and B, with fraction f on B. Energies are measured from the ionisation energy. A site with classical nuclear coordinate x has energy L·x²/2 when neutral and L·(x−1)²/2 when charged; L is the reorganisation energy. A and B have coordinates 1−q+u and q+u, where q is the transfer coordinate; the common shift u is zero wherever it is not written. The coupling matrix element is −Hs. For a site holding fraction p, an approximate density functional interpolates linearly and adds −Cs·p(1−p)/2, Cs being the curvature in p. It also adds the intersite Hartree energy Js·f(1−f). Ks = Cs−Js measures the delocalisation error; En is the total energy. The symbol d is the effective reorganisation energy L−Ks, except in the localisation theorem, where it is L−2Hs−Ks, the distance from the barrierless threshold.
-/

open Real

namespace BarrierLoweringByDelocalisationErrorIn

/-- With site coordinates 1−q and q, the functional's two site energies plus the Hartree energy equal the weighted mean (1−f)·L·q² + f·L·(1−q)² plus the error term −(Cs−Js)·f(1−f). -/
theorem functional_adds_delocalisation_error_term (q f L Cs Js : ℝ) (hf : 0 < f) (hL : 0 < L) (hCs : 0 < Cs) (hJs : 0 < Js) :
    f * L / 2 * (1 - q) ^ 2 + (1 - f) * L / 2 * q ^ 2 - Cs / 2 * (1 - f) * f + ((1 - f) * L / 2 * q ^ 2 + f * L / 2 * (q - 1) ^ 2 - Cs / 2 * f * (1 - f)) + Js * f * (1 - f) = (1 - f) * L * q ^ 2 + f * L * (1 - q) ^ 2 - (Cs - Js) * f * (1 - f) := by
  ring

/-- The total energy, including coupling and error, equals L·(q−f)² plus the q-independent part (L−Ks)·f(1−f) − 2Hs·√(f(1−f)). -/
theorem total_energy_with_completed_square (q f L Hs Ks En : ℝ) (hf : 0 < f) (hL : 0 < L) (hHs : 0 < Hs) (hKs : 0 < Ks)
    (eEn : En = (1 - f) * L * q ^ 2 + f * L * (1 - q) ^ 2 - 2 * Hs * √(f * (1 - f)) - Ks * f * (1 - f)) :
    En = L * (q - f) ^ 2 + (L - Ks) * f * (1 - f) - 2 * Hs * √(f * (1 - f)) := by
  subst eEn
  ring

/-- At q = f = 1/2 the total energy is (L−Ks)/4 − Hs. -/
theorem energy_at_symmetric_point (L Hs Ks : ℝ) (hL : 0 < L) (hHs : 0 < Hs) (hKs : 0 < Ks) :
    (1 - 1 / 2) * L * (1 / 2) ^ 2 + 1 / 2 * L * (1 - 1 / 2) ^ 2 - 2 * Hs * √(1 / 2 * (1 - 1 / 2)) - Ks * (1 / 2) * (1 - 1 / 2) = (L - Ks) / 4 - Hs := by
  ring

/-- With d = L−Ks > 0, the symmetric-point energy d/4 − Hs minus the expression −Hs²/d for the energy of a localised point equals (d−2Hs)²/(4d). This difference is the barrier when d > 2Hs. -/
theorem barrier_expression_in_closed_form (Hs d : ℝ) (hHs : 0 < Hs) (hd : 0 < d) :
    d / 4 - Hs + Hs ^ 2 / d = (d - 2 * Hs) ^ 2 / (4 * d) := by
  field_simp
  ring

/-- With d = L−Ks > 0, the barrier expression at the error-free reorganisation energy d+Ks exceeds that at d by Ks/4 − Ks·Hs²/((d+Ks)·d). This difference is the lowering of the barrier when d > 2Hs. -/
theorem lowering_of_barrier_expression_by_error (Hs Ks d : ℝ) (hHs : 0 < Hs) (hKs : 0 < Ks) (hd : 0 < d) :
    (d + Ks - 2 * Hs) ^ 2 / (4 * (d + Ks)) - (d - 2 * Hs) ^ 2 / (4 * d) = Ks / 4 - Ks * Hs ^ 2 / ((d + Ks) * d) := by
  field_simp
  ring

/-- With d = L−2Hs−Ks > 0, the expression 1 − 4Hs²/(2Hs+d)² for the squared difference between the two sites' hole fractions at a minimum equals d·(4Hs+d)/(2Hs+d)². -/
theorem squared_localisation_in_terms_of_distance_from_threshold (Hs d : ℝ) (hHs : 0 < Hs) (hd : 0 < d) :
    1 - 4 * Hs ^ 2 / (2 * Hs + d) ^ 2 = d * (4 * Hs + d) / (2 * Hs + d) ^ 2 := by
  field_simp
  ring

/-- With d = L−Ks, the expression 2(d+Ks)·Hs/(d·(Ks+2Hs)) has denominator minus numerator equal to Ks·(d−2Hs). For d > 2Hs this expression is the ratio of the barrier-top curvature in q given by the functional to that of an error-free model with reorganisation energy d. -/
theorem barrier_top_curvature_ratio_denominator_minus_numerator (Hs Ks d : ℝ) (hHs : 0 < Hs) (hKs : 0 < Ks) (hd : 0 < d) :
    d * (Ks + 2 * Hs) - 2 * (d + Ks) * Hs = Ks * (d - 2 * Hs) := by
  ring

end BarrierLoweringByDelocalisationErrorIn
